import Mathlib

/-!
# Surface-energy-driven grain growth in a columnar film

In a columnar film of thickness H with flat faces, a grain of radius rr grows into a matrix of grains with constant mean radius s. G is the grain-boundary energy per area, independent of orientation. D is the amount per area by which the grain's face energies lie below those of the matrix, summed over the top and bottom faces.

The first theorem takes the grain as a cylinder with a vertical wall. The second concerns a wall that is free to bend, at large grain radius and with edges that have no drag of their own. There, A and B are the face-energy differences at the top and at the bottom, each divided by the grain-boundary energy per area. For small A and B, the leading relative increase in wall speed over a vertical wall is (A² − A·B + B²)/6.
-/

open Real

namespace SurfaceEnergyDrivenGrainGrowthIn

/-- For the energy 2π·rr·H·G − π·rr²·D − π·rr²·H·G/s, minus the derivative with respect to the grain radius rr, divided by the wall area 2π·rr·H, is the driving pressure D/H + G/s − G/rr. -/
theorem driving_pressure_from_energy_derivative (rr H G D s : ℝ) (hrr : 0 < rr) (hH : 0 < H) (hG : 0 < G) (hD : 0 < D) (hs : 0 < s) :
    (-deriv (fun rr ↦ 2 * π * rr * H * G - π * rr ^ 2 * D - π * rr ^ 2 * H * G / s) rr) / (2 * π * rr * H) = D / H + G / s - G / rr := by
  have hder : HasDerivAt (fun rr ↦ 2 * π * rr * H * G - π * rr ^ 2 * D - π * rr ^ 2 * H * G / s) _ rr :=
    (((((hasDerivAt_id' _).const_mul (2 * π)).mul_const H).mul_const G).fun_sub ((((hasDerivAt_id' _).fun_pow 2).const_mul π).mul_const D)).fun_sub ((((((hasDerivAt_id' _).fun_pow 2).const_mul π).mul_const H).mul_const G).div_const s)
  rw [hder.deriv]
  field_simp
  ring

/-- The leading relative speed correction (A² − A·B + B²)/6 equals ((A + B)² − 3·A·B)/6, which expresses it through the sum and the product of the two scaled face-energy differences. -/
theorem speed_correction_from_sum_and_product (A B : ℝ) (hA : 0 < A) (hB : 0 < B) :
    (A ^ 2 - A * B + B ^ 2) / 6 = ((A + B) ^ 2 - 3 * A * B) / 6 := by
  ring

end SurfaceEnergyDrivenGrainGrowthIn
